import Mathlib

/-!
# Break-up kinematics and the first correction to the additive sputtering yield of a diatomic ion

A diatomic ion with energy E and atomic masses m1, m2 (total Mt) strikes a solid normally and breaks up; the fragments' sputtering yields add. Break-up gives relative kinetic energy er and removes energy wl from the undeflected centre-of-mass motion.

z is the cosine between the beam and fragment 1's velocity in the centre-of-mass frame; et is that velocity's magnitude over the final centre-of-mass speed. Fragment 1's incidence angle θ obeys cos θ = (1+et·z)/√(1+2·et·z+et²).

For z distributed symmetrically about zero, with cc = ⟨z²⟩, break-up changes the yield of atom i (partner j) to first order by (Y/E)·[(mj/mi)·er·C − wl·s], where C = s + 2·cc·q + (1−cc)·f/2. Here s = Eₐ(∂Y/∂Eₐ)/Y, q = Eₐ²(∂²Y/∂Eₐ²)/Y and f = (∂²Y/∂θ²)/Y, with the atomic yield Y taken at energy Eₐ = (mi/Mt)·E and θ = 0.
-/

open Real

namespace BreakUpKinematicsAndTheFirst

/-- For positive z and et, the difference et² − sin²θ for fragment 1, with sin²θ written as 1 − cos²θ, equals et²(z + et)²/(1 + 2·et·z + et²). -/
theorem speed_ratio_sq_minus_sin_sq_tilt (z et : ℝ) (hz : 0 < z) (het : 0 < et) :
    et ^ 2 - (1 - (1 + et * z) ^ 2 / (1 + 2 * et * z + et ^ 2)) = et ^ 2 * (z + et) ^ 2 / (1 + 2 * et * z + et ^ 2) := by
  field_simp
  ring

/-- For positive masses and energies, the brackets (mj/mi)·er − wl that belong to a yield proportional to energy (s = C = 1), weighted by the mass fractions mi/Mt, add up over the two fragments to er − wl. -/
theorem mass_weighted_corrections_sum_to_net_energy_change (m1 m2 er wl Mt : ℝ) (hm1 : 0 < m1) (hm2 : 0 < m2) (her : 0 < er) (hwl : 0 < wl)
    (eMt : Mt = m1 + m2) :
    m1 / Mt * (m2 / m1 * er - wl) + m2 / Mt * (m1 / m2 * er - wl) = er - wl := by
  subst eMt
  field_simp
  ring

/-- With s = 1/2, q = −1/4 and f = −1, the values for a yield proportional to the normal velocity component, the coefficient C is zero for every positive cc. -/
theorem coefficient_vanishes_for_normal_velocity_yield (cc : ℝ) (hcc : 0 < cc) :
    1 / 2 + 2 * cc * ((-1) / 4) + (1 - cc) * (-1) / 2 = 0 := by
  ring

end BreakUpKinematicsAndTheFirst
